import Mathlib

/-!
# Steady HCl concentrations and decay rates in a two-cell room model

HCl leaks at mass rate G into a near cell of volume VN, which exchanges air with a far cell of volume VF, the rest of the room. The exchange flow is b in each direction. Clean air enters the far cell at volume flow Q, and exhaust leaves it at the same flow. Both cells are well mixed, HCl is lost only through the exhaust, and the leak's own volume flow is neglected.

In the steady state, the mass of HCl per volume of air is G/Q in the far cell and G/Q + G/b in the near cell. Deviations from this state decay at two rates λ, the roots of λ² − Sλ + P = 0, with S = b/VN + (b + Q)/VF and P = bQ/(VN·VF).
-/

open Real

namespace SteadyHclConcentrationsAndDecayRates

/-- The ratio of the steady near-cell concentration to the steady far-cell concentration is 1 + Q/b. -/
theorem near_far_concentration_ratio (G Q b : ℝ) (hG : 0 < G) (hQ : 0 < Q) (hb : 0 < b) :
    (G / Q + G / b) / (G / Q) = 1 + Q / b := by
  field_simp

/-- The discriminant S² − 4P of the quadratic equation for the decay rates equals the square of b/VN − (b + Q)/VF plus the term 4b²/(VN·VF). -/
theorem decay_rate_discriminant_eq_square_add (Q b VN VF : ℝ) (hQ : 0 < Q) (hb : 0 < b) (hVN : 0 < VN) (hVF : 0 < VF) :
    (b / VN + (b + Q) / VF) ^ 2 - 4 * b * Q / (VN * VF) = (b / VN - (b + Q) / VF) ^ 2 + 4 * b ^ 2 / (VN * VF) := by
  ring

/-- Doubling the supply and exhaust flow Q at fixed exchange flow b lowers the steady near-cell concentration by G/(2Q). -/
theorem near_concentration_drop_of_doubled_exhaust (G Q b : ℝ) (hG : 0 < G) (hQ : 0 < Q) (hb : 0 < b) :
    G / Q + G / b - (G / (2 * Q) + G / b) = G / (2 * Q) := by
  ring

/-- Doubling the exchange flow b at fixed supply and exhaust flow Q lowers the steady near-cell concentration by G/(2b). -/
theorem near_concentration_drop_of_doubled_exchange (G Q b : ℝ) (hG : 0 < G) (hQ : 0 < Q) (hb : 0 < b) :
    G / Q + G / b - (G / Q + G / (2 * b)) = G / (2 * b) := by
  ring

end SteadyHclConcentrationsAndDecayRates
